import Mathlib

/-!
# Stationary weights of a probabilistic-bit AND gate on a common clock

Three probabilistic bits (A, B, C), each ±1, form an AND gate; a state is valid if C = A AND B, with +1 meaning true. Their inputs are I_A = b(−B+2C+1), I_B = b(−A+2C+1) and I_C = 2b(A+B−1), with gain b > 0. On a common clock all bits are redrawn simultaneously and independently, each taking value s with probability exp(sI)/(2 cosh I). A state's stationary probability is proportional to W = exp(b(A+B−2C))·∏ᵢ 2 cosh Iᵢ.

The scaled weights exp(−10b)·W are w0 for (−,−,−), w1 for (−,−,+), w2 for each of (−,+,−) and (+,−,−), w3 for each of (−,+,+) and (+,−,+), w6 for (+,+,−), and w7 for (+,+,+). Their expressions in x = exp(−4b) are taken as hypotheses. Dx is the polynomial 2+12x+8x²+5x³+5x⁴−x⁵+x⁶, and Zx is (1+x)·Dx.
-/

open Real

namespace StationaryWeightsOfAProbabilisticBit

/-- The scaled weights of the four valid states of the gate add up to w0 + 2·w2 + w7 = (1 + x)·x·(9 + 2x + 5x²). -/
theorem sum_of_valid_state_weights (x w0 w2 w7 : ℝ) (hx : 0 < x) (ew0 : w0 = 4 * x * (1 + x ^ 3))
    (ew2 : w2 = 2 * x * (1 + x) ^ 2) (ew7 : w7 = x * (1 + x) ^ 3) :
    w0 + 2 * w2 + w7 = (1 + x) * x * (9 + 2 * x + 5 * x ^ 2) := by
  subst ew7 ew2 ew0
  ring

/-- The scaled weights of all eight states of the gate, with w2 and w3 each counted twice, add up to Zx = (1 + x)·Dx. -/
theorem sum_of_all_state_weights (x Dx Zx w0 w1 w2 w3 w6 w7 : ℝ) (hx : 0 < x)
    (eDx : Dx = 2 + 12 * x + 8 * x ^ 2 + 5 * x ^ 3 + 5 * x ^ 4 - x ^ 5 + x ^ 6)
    (eZx : Zx = (1 + x) * Dx) (ew0 : w0 = 4 * x * (1 + x ^ 3))
    (ew1 : w1 = (1 + x ^ 2) ^ 2 * (1 + x ^ 3)) (ew2 : w2 = 2 * x * (1 + x) ^ 2)
    (ew3 : w3 = x * (1 + x) ^ 2 * (1 + x ^ 2)) (ew6 : w6 = (1 + x) ^ 3)
    (ew7 : w7 = x * (1 + x) ^ 3) :
    w0 + w1 + 2 * w2 + 2 * w3 + w6 + w7 = Zx := by
  subst ew7 ew6 ew3 ew2 ew1 ew0 eZx eDx
  ring

end StationaryWeightsOfAProbabilisticBit
